import Mathlib

/-!
# Misfit dislocations in a partly relaxed layer: scaled energy and sign variance

A cubic layer of thickness hs and misfit fs on a thick (001) substrate relaxes through two orthogonal, equally dense arrays of 60° dislocations (Burgers vector length bs, core radius rs). Both crystals are linearly elastic and isotropic, with shear modulus Gs, Poisson ratio nus > 0 and biaxial modulus Ms = 2Gs(1+nus)/(1−nus). With y the relieved fraction of the misfit, each array has line density ρ = 2y·fs/bs. The energy per area is modelled as Ms·hs·(fs−y·fs)² + 2ρΓ, with line energy Γ = Gs[bs²/4 + 3bs²/(4(1−nus))]·ln(R/rs)/(4π) and assumed outer cutoff R given by 1/R = 1/hs + πρ. The dimensionless groups are Hs = 2π·fs·hs/bs, ps = 2π·fs·rs/bs and ks = (1−nus/4)/(2(1+nus)). Each line's Burgers component normal to the interface has sign ±1; q is the fraction with the minority sign (−1), so the mean sign is m = 1−2q.
-/

open Real

namespace MisfitDislocationsInAPartlyRelaxed

/-- The strain energy plus the line energy of both dislocation arrays, per unit area and divided by Ms·hs·fs², equals (1−y)² + (2ks·y/Hs)·ln[Hs/(ps(1+Hs·y))]. -/
theorem scaled_energy_in_dimensionless_groups (y hs bs fs rs Gs nus Hs Ms ks ps : ℝ) (hy : 0 < y) (hhs : 0 < hs) (hbs : 0 < bs)
    (hfs : 0 < fs) (hrs : 0 < rs) (hGs : 0 < Gs) (hnus : 0 < nus) (hne : 1 - nus ≠ 0)
    (hne1 : Ms * hs * fs ^ 2 ≠ 0) (hne2 : 4 * (1 - nus) ≠ 0)
    (eHs : Hs = 2 * π * fs * hs / bs) (eMs : Ms = 2 * Gs * (1 + nus) / (1 - nus))
    (eks : ks = (1 - nus / 4) / (2 * (1 + nus))) (eps : ps = 2 * π * fs * rs / bs) :
    (Ms * hs * (fs - y * fs) ^ 2 + 2 * (2 * y * fs / bs) * Gs * (bs ^ 2 / 4 + 3 * bs ^ 2 / (4 * (1 - nus))) / (4 * π) * log (1 / ((1 / hs + 2 * π * y * fs / bs) * rs))) / (Ms * hs * fs ^ 2) = (1 - y) ^ 2 + 2 * ks * y / Hs * log (Hs / (ps * (1 + Hs * y))) := by
  subst eps eks eMs eHs
  field_simp
  ring

/-- The constant 2(1−2ks), which serves as the lower bound on the second derivative of the scaled energy in y, equals 5nus/(2(1+nus)). -/
theorem energy_curvature_bound_in_terms_of_poisson_ratio (nus ks : ℝ) (hnus : 0 < nus) (eks : ks = (1 - nus / 4) / (2 * (1 + nus))) :
    2 * (1 - 2 * ks) = 5 * nus / (2 * (1 + nus)) := by
  subst eks
  field_simp
  ring

/-- For mean sign m = 1−2q, the variance 1−m² of a dislocation's sign equals 4q(1−q). -/
theorem sign_variance_in_terms_of_minority_fraction (q : ℝ) (hq : 0 < q) :
    1 - (1 - 2 * q) ^ 2 = 4 * q * (1 - q) := by
  ring

end MisfitDislocationsInAPartlyRelaxed
